import Mathlib

/-!
# Lag of electron heating behind the lateral field near a transistor's drain

Near the drain of a saturated n-channel transistor, electrons (charge magnitude qq) move steadily along x at saturation velocity vv, are heated by the lateral field F and lose energy to the lattice with relaxation time tt. Their temperature T exceeds the constant lattice temperature by th; thp = dT/dx; kk is Boltzmann's constant. Each stores energy (3/2)·kk·T and transports (5/2)·kk·T. The effective field F_eff, the uniform field that would sustain T, obeys the relaxation equation Ls·dF_eff/dx + F_eff = F, with energy relaxation length Ls = (5/3)·vv·tt.

Gauss's law gives the potential above the saturation voltage as ls·F0·sinh(x/ls), where ls is the electrostatic length and F0 the field at the velocity saturation point x = 0. In the energy balance F0 instead means the local field F; in the exponential approximation F = F0·exp(x/ls), it is the amplitude. All variables are assumed positive.
-/

open Real

namespace LagOfElectronHeatingBehindThe

/-- The lateral field, the derivative with respect to x of the potential ls·F0·sinh(x/ls), equals F0·cosh(x/ls). -/
theorem sinh_potential_has_cosh_field (x ls F0 : ℝ) (hx : 0 < x) (hls : 0 < ls) (hF0 : 0 < F0) :
    deriv (fun x ↦ ls * F0 * sinh (x / ls)) x = F0 * cosh (x / ls) := by
  have hder : HasDerivAt (fun x ↦ ls * F0 * sinh (x / ls)) _ x :=
    ((hasDerivAt_id' _).div_const ls).sinh.const_mul (ls * F0)
  rw [hder.deriv]
  field_simp

/-- The energy balance expression per electron (flux divergence minus power from the field plus loss to the lattice), multiplied by 2·tt/(3·kk), equals Ls·thp + th − 2·qq·Ls·F0/(5·kk), where Ls stands for (5/3)·vv·tt. -/
theorem energy_balance_rescales_to_relaxation_form (F0 vv tt kk qq th thp : ℝ) (hF0 : 0 < F0) (hvv : 0 < vv) (htt : 0 < tt) (hkk : 0 < kk)
    (hqq : 0 < qq) (hth : 0 < th) (hthp : 0 < thp) :
    (5 / 2 * kk * vv * thp - qq * vv * F0 + 3 / 2 * kk * th / tt) * 2 * tt / (3 * kk) = 5 / 3 * vv * tt * thp + th - 2 * qq * (5 / 3 * vv * tt) * F0 / (5 * kk) := by
  field_simp
  ring

/-- For the exponential field F = F0·exp(x/ls), the reduced field F/(1 + Ls/ls) satisfies the relaxation equation for the effective field. -/
theorem reduced_exponential_field_solves_relaxation_equation (x ls Ls F0 : ℝ) (hx : 0 < x) (hls : 0 < ls) (hLs : 0 < Ls) (hF0 : 0 < F0) :
    Ls * deriv (fun x ↦ F0 * exp (x / ls) / (1 + Ls / ls)) x + F0 * exp (x / ls) / (1 + Ls / ls) = F0 * exp (x / ls) := by
  have hder : HasDerivAt (fun x ↦ F0 * exp (x / ls) / (1 + Ls / ls)) _ x :=
    (((hasDerivAt_id' _).div_const ls).exp.const_mul F0).div_const (1 + Ls / ls)
  rw [hder.deriv]
  field_simp
  ring

/-- For the full field profile F = F0·cosh(x/ls), the function G = ls·F0·sinh(x/ls)/(ls + Ls) satisfies the relaxation equation up to a decaying exponential: Ls·dG/dx + G + ls·F0·exp(−x/ls)/(ls + Ls) = F. -/
theorem sinh_term_solves_relaxation_equation_up_to_decaying_term (x ls Ls F0 : ℝ) (hx : 0 < x) (hls : 0 < ls) (hLs : 0 < Ls) (hF0 : 0 < F0) :
    Ls * deriv (fun x ↦ ls * F0 * sinh (x / ls) / (ls + Ls)) x + ls * F0 * sinh (x / ls) / (ls + Ls) + ls * F0 * exp ((-x) / ls) / (ls + Ls) = F0 * cosh (x / ls) := by
  have hder : HasDerivAt (fun x ↦ ls * F0 * sinh (x / ls) / (ls + Ls)) _ x :=
    (((hasDerivAt_id' _).div_const ls).sinh.const_mul (ls * F0)).div_const (ls + Ls)
  rw [hder.deriv]
  simp only [Real.sinh_eq, Real.cosh_eq, Real.tanh_eq_sinh_div_cosh]
  field_simp
  ring

end LagOfElectronHeatingBehindThe
